import Mathlib

/-!
# Squared reduced matrix elements of angular momentum and quadrupole operators in terms of j + 1/2

Consider a multiplet of angular momentum j, with J measured in units of ħ. In the 3j-symbol convention of the Wigner–Eckart theorem, the vector J has the diagonal reduced matrix element R₁, and the quadrupole operator with component T²₀ = 3J_z² − J² has the diagonal reduced matrix element R₂. Their squares are taken as given:

R₁² = (2j + 1)·j(j + 1),
R₂² = (2j + 1)·j(j + 1)·(4j(j + 1) − 3).

The only symbol in the theorems is L = j + 1/2, the length assigned to the corresponding classical angular momentum vector, treated as a positive real number. Thus L − 1/2 stands for j, and 2(L − 1/2) + 1 is the number of states 2j + 1. The theorems are the algebraic identities that factorise these two expressions in L.
-/

open Real

namespace SquaredReducedMatrixElementsOfAngular

/-- With j = L − 1/2, the expression (2j + 1)·j(j + 1) for the squared reduced matrix element of J equals 2L(L² − 1/4). -/
theorem angular_momentum_reduced_element_sq_factorisation (L : ℝ) (hL : 0 < L) :
    (2 * (L - 1 / 2) + 1) * (L - 1 / 2) * (L - 1 / 2 + 1) = 2 * L * (L ^ 2 - 1 / 4) := by
  ring

/-- With j = L − 1/2, the expression (2j + 1)·j(j + 1)·(4j(j + 1) − 3) for the squared reduced matrix element of the quadrupole operator equals 8L(L² − 1/4)(L² − 1). -/
theorem quadrupole_reduced_element_sq_factorisation (L : ℝ) (hL : 0 < L) :
    (2 * (L - 1 / 2) + 1) * (L - 1 / 2) * (L - 1 / 2 + 1) * (4 * (L - 1 / 2) * (L - 1 / 2 + 1) - 3) = 8 * L * (L ^ 2 - 1 / 4) * (L ^ 2 - 1) := by
  ring

end SquaredReducedMatrixElementsOfAngular
